import Mathlib

/-!
# Two algebraic steps for the Dirac identity between total spin and transpositions

Consider Np electrons, with spins sᵢ in units of ħ and total spin S. Let Pᵢⱼ exchange the spins of electrons i and j, and let T be the sum of Pᵢⱼ over all pairs. The Dirac identity reads S² = −Np(Np − 4)/4 + T. One derivation expands S² using the premises sᵢ² = 3/4 and 2 sᵢ·sⱼ = Pᵢⱼ − 1/2. Another evaluates T on a highest-weight state with total spin quantum number Sq, which has Np/2 − Sq spins down and Np/2 + Sq spins up. There each pair of equal spins contributes 1, and the pairs of opposite spins together contribute −(Np/2 − Sq). The theorems take these contributions as given and verify the algebra of adding them, with Np and Sq treated as positive real numbers.
-/

open Real

namespace TwoAlgebraicStepsForTheDirac

/-- The sum 3·Np/4 of the squared one-electron spins, minus 1/2 for each of the Np(Np − 1)/2 pairs, equals −Np(Np − 4)/4, the constant in the Dirac identity. -/
theorem dirac_identity_constant (Np : ℝ) (hNp : 0 < Np) :
    3 * Np / 4 - Np * (Np - 1) / 4 = (-Np) * (Np - 4) / 4 := by
  ring

/-- For Sq > 0, the number of down–down pairs plus the number of up–up pairs, minus the number Np/2 − Sq of down spins, equals Sq(Sq + 1) + Np(Np − 4)/4, the expression for the eigenvalue of T. -/
theorem pair_contributions_sum_to_transposition_sum_eigenvalue (Np Sq : ℝ) (hNp : 0 < Np) (hSq : 0 < Sq) :
    (Np / 2 - Sq) * (Np / 2 - Sq - 1) / 2 + (Np / 2 + Sq) * (Np / 2 + Sq - 1) / 2 - (Np / 2 - Sq) = Sq * (Sq + 1) + Np * (Np - 4) / 4 := by
  ring

end TwoAlgebraicStepsForTheDirac
